import Mathlib

/-!
# Apparent rotational temperature of a short-lived emitter

Molecules such as N₂, rotating classically in equilibrium at gas temperature T_g, are excited without change of rotational quantum number and then emit light. With b the ratio of upper-state to ground-state rotational constants and th the thermal energy kT_g, their mean rotational energy starts at b·th and relaxes toward th at rate ww; age is the time since excitation. Radiation and quenching rates are independent of rotation. The apparent temperature T_a is the mean rotational energy over emitted photons, divided by Boltzmann's constant k. Averaging over exponentially distributed ages gives T_a/T_g = 1 + (b − 1)/(1 + xx) = (b + xx)/(1 + xx), where xx is ww times the total lifetime. At gas number density dens, ww = kr·dens and the inverse lifetime is aa + kq·dens, with aa the radiative rate and kr, kq the rate coefficients for rotational relaxation and quenching.
-/

open Real

namespace ApparentRotationalTemperatureOfAShort

/-- The mean rotational energy E = th·(1 + (b − 1)·exp(−ww·age)) satisfies the relaxation equation dE/d(age) = −ww·(E − th). -/
theorem mean_rotational_energy_satisfies_relaxation_equation (b th age ww : ℝ) (hb : 0 < b) (hth : 0 < th) (hage : 0 < age) (hww : 0 < ww) :
    deriv (fun age ↦ th * (1 + (b - 1) * exp ((-ww) * age))) age = (-ww) * (th * (1 + (b - 1) * exp ((-ww) * age)) - th) := by
  have hder : HasDerivAt (fun age ↦ th * (1 + (b - 1) * exp ((-ww) * age))) _ age :=
    ((((hasDerivAt_id' _).const_mul (-ww)).exp.const_mul (b - 1)).const_add 1).const_mul th
  rw [hder.deriv]
  ring

/-- The ratio T_a/T_g = (b + xx)/(1 + xx) has derivative 1 − b with respect to xx, the product of relaxation rate and lifetime, at xx = 0. -/
theorem temperature_ratio_slope_at_zero_relaxation (b : ℝ) (hb : 0 < b) :
    deriv (fun xx ↦ (b + xx) / (1 + xx)) 0 = 1 - b := by
  have hder : HasDerivAt (fun xx ↦ (b + xx) / (1 + xx)) _ 0 :=
    ((hasDerivAt_id' _).const_add b).fun_div ((hasDerivAt_id' _).const_add 1) (by positivity)
  rw [hder.deriv]
  ring

/-- With xx = kr·dens/(aa + kq·dens), the ratio T_a/T_g = 1 + (b − 1)/(1 + xx) equals b + (1 − b)·kr·dens/(aa + (kr + kq)·dens). -/
theorem temperature_ratio_in_terms_of_gas_density (b aa kr kq dens : ℝ) (hb : 0 < b) (haa : 0 < aa) (hkr : 0 < kr) (hkq : 0 < kq)
    (hdens : 0 < dens) :
    1 + (b - 1) / (1 + kr * dens / (aa + kq * dens)) = b + (1 - b) * kr * dens / (aa + (kr + kq) * dens) := by
  field_simp
  ring

end ApparentRotationalTemperatureOfAShort
